import Mathlib

/-!
# Current gain of a saddle-fin transistor channel

A recessed transistor channel has two vertical legs, each of length d and gated width W, in series with a bottom of length L_b. A saddle fin of height H widens the gated bottom from W to W + 2H. The model assumes the linear region, equal sheet conductance on all faces, no contact resistance, and an equipotential line wherever a leg meets the bottom. The gain G is the saddle-fin current divided by the plain-recess current at equal d, L_b, W, sheet conductance and drain bias. The theorems use two positive ratios: lam = L_b/(2d), the bottom length over the total leg length, and eta = 2H/W, the relative widening of the bottom. They take as given the model's gain, G = (1 + lam)/(1 + lam/(1 + eta)) = (1 + lam)(1 + eta)/(1 + lam + eta). The value 1 + lam is called the ceiling.
-/

open Real

namespace CurrentGainOfASaddleFin

/-- The relative current increase G − 1 due to the saddle fin equals lam·eta/(1 + lam + eta). -/
theorem gain_minus_one_eq (lam eta : ℝ) (hlam : 0 < lam) (heta : 0 < eta) :
    (1 + lam) / (1 + lam / (1 + eta)) - 1 = lam * eta / (1 + lam + eta) := by
  field_simp
  ring

/-- The ceiling 1 + lam minus the gain G equals lam·(1 + lam)/(1 + lam + eta). -/
theorem ceiling_minus_gain_eq (lam eta : ℝ) (hlam : 0 < lam) (heta : 0 < eta) :
    1 + lam - (1 + lam) / (1 + lam / (1 + eta)) = lam * (1 + lam) / (1 + lam + eta) := by
  field_simp
  ring

/-- At fixed lam, the derivative of the gain G with respect to the relative widening eta equals lam·(1 + lam)/(1 + lam + eta)². -/
theorem deriv_gain_wrt_relative_widening_eq (lam eta : ℝ) (hlam : 0 < lam) (heta : 0 < eta) :
    deriv (fun eta ↦ (1 + lam) * (1 + eta) / (1 + lam + eta)) eta = lam * (1 + lam) / (1 + lam + eta) ^ 2 := by
  have hder : HasDerivAt (fun eta ↦ (1 + lam) * (1 + eta) / (1 + lam + eta)) _ eta :=
    (((hasDerivAt_id' _).const_add 1).const_mul (1 + lam)).fun_div ((hasDerivAt_id' _).const_add (1 + lam)) (by positivity)
  rw [hder.deriv]
  ring

end CurrentGainOfASaddleFin
